import Mathlib

/-!
# Point charge in front of a dielectric half-space

A homogeneous, isotropic dielectric of relative permittivity x fills z < 0, and vacuum fills z > 0. A positive point charge q sits in the vacuum on the z axis at height d above the interface z = 0, which carries no free charge. k0 is the vacuum permittivity, s > 0 the distance from the z axis, and z the coordinate along the normal, which points from the dielectric into the vacuum.

The potentials are taken as φ₁ = q/(4π k0) · 2/(x + 1) / √(s² + (z − d)²) in the dielectric and φ₂ = q/(4π k0) · [1/√(s² + (z − d)²) − (x − 1)/(x + 1) / √(s² + (z + d)²)] in the vacuum. The electric field is minus the gradient of the potential. sbs is the bound surface charge density on the interface at distance s from the axis.
-/

open Real

namespace PointChargeInFrontOfA

/-- At z = 0, the z-derivative of the potential in the dielectric, multiplied by the relative permittivity, equals the z-derivative of the potential in the vacuum. For these potentials the normal component of the displacement field is therefore continuous across the interface. -/
theorem normal_displacement_continuous_at_interface (k0 q x s d : ℝ) (hk0 : 0 < k0) (hq : 0 < q) (hx : 0 < x) (hs : 0 < s) (hd : 0 < d)
    (hne : √(s ^ 2 + (0 - d) ^ 2) ≠ 0) (hne1 : √(s ^ 2 + (0 + d) ^ 2) ≠ 0) :
    x * deriv (fun z ↦ q / (4 * π * k0) * 2 / (x + 1) / √(s ^ 2 + (z - d) ^ 2)) 0 = deriv (fun z ↦ q / (4 * π * k0) * (1 / √(s ^ 2 + (z - d) ^ 2) - (x - 1) / (x + 1) / √(s ^ 2 + (z + d) ^ 2))) 0 := by
  have hder1 : HasDerivAt (fun z ↦ q / (4 * π * k0) * 2 / (x + 1) / √(s ^ 2 + (z - d) ^ 2)) _ 0 :=
    (hasDerivAt_const _ (q / (4 * π * k0) * 2 / (x + 1))).fun_div (((((hasDerivAt_id' _).sub_const d).fun_pow 2).const_add (s ^ 2)).sqrt (by positivity)) (by positivity)
  have hder2 : HasDerivAt (fun z ↦ q / (4 * π * k0) * (1 / √(s ^ 2 + (z - d) ^ 2) - (x - 1) / (x + 1) / √(s ^ 2 + (z + d) ^ 2))) _ 0 :=
    (((hasDerivAt_const _ 1).fun_div (((((hasDerivAt_id' _).sub_const d).fun_pow 2).const_add (s ^ 2)).sqrt (by positivity)) (by positivity)).fun_sub ((hasDerivAt_const _ ((x - 1) / (x + 1))).fun_div (((((hasDerivAt_id' _).add_const d).fun_pow 2).const_add (s ^ 2)).sqrt (by positivity)) (by positivity))).const_mul (q / (4 * π * k0))
  rw [hder1.deriv, hder2.deriv]
  field_simp
  ring

/-- The normal polarization of the dielectric at the interface, computed from the potential φ₁, equals the bound surface charge density −q/(2π) · (x − 1)/(x + 1) · d/(s² + d²)^(3/2). -/
theorem normal_polarization_eq_bound_surface_charge (k0 q x s d sbs : ℝ) (hk0 : 0 < k0) (hq : 0 < q) (hx : 0 < x) (hs : 0 < s) (hd : 0 < d)
    (hne : √(s ^ 2 + (0 - d) ^ 2) ≠ 0)
    (esbs : sbs = (-q) / (2 * π) * (x - 1) / (x + 1) * d / (√(s ^ 2 + d ^ 2)) ^ 3) :
    k0 * (x - 1) * (-deriv (fun z ↦ q / (4 * π * k0) * 2 / (x + 1) / √(s ^ 2 + (z - d) ^ 2)) 0) = sbs := by
  subst esbs
  have hder : HasDerivAt (fun z ↦ q / (4 * π * k0) * 2 / (x + 1) / √(s ^ 2 + (z - d) ^ 2)) _ 0 :=
    (hasDerivAt_const _ (q / (4 * π * k0) * 2 / (x + 1))).fun_div (((((hasDerivAt_id' _).sub_const d).fun_pow 2).const_add (s ^ 2)).sqrt (by positivity)) (by positivity)
  rw [hder.deriv]
  field_simp
  ring

end PointChargeInFrontOfA
